import Mathlib

/-!
# Flip threshold of an SRAM cell under a rectangular current pulse

An SRAM cell has two identical cross-coupled inverters, linear and without delay, with transconductance gm and output conductance go; gs = gm − go. Its node voltages va and vb are measured from the metastable point; each node has capacitance Cs to fixed potentials. A constant current Ip is drawn from the first node for a duration Tp, starting when x = va − vb equals xs > 0. Kirchhoff's law gives Cs·dva/dt = −gm·vb − go·va − Ip and Cs·dvb/dt = −gm·va − go·vb, so x(t) = exp(t/ts)·(xs − (Ip·ts/Cs)·(1 − exp(−t/ts))), with regeneration time ts = Cs/gs. The bit flips if x(Tp) < 0. Icr is the threshold current, Ifull the threshold with capacitance dd added from each node to ground. kI, kT and kC are the ratios of reported to true currents, durations and added capacitance.
-/

open Real

namespace FlipThresholdOfAnSramCell

/-- The net current charging the first node minus that charging the second equals (gm − go)·(va − vb) − Ip. -/
theorem node_current_difference_in_terms_of_voltage_difference (Ip gm go va vb : ℝ) (hIp : 0 < Ip) (hgm : 0 < gm) (hgo : 0 < go) (hva : 0 < va)
    (hvb : 0 < vb) :
    (-gm) * vb - go * va - Ip - ((-gm) * va - go * vb) = (gm - go) * (va - vb) - Ip := by
  ring

/-- The expression for the voltage difference x(t) takes the value xs at t = 0. -/
theorem voltage_difference_at_pulse_start_eq_initial_value (ts xs Cs Ip : ℝ) (hts : 0 < ts) (hxs : 0 < xs) (hCs : 0 < Cs) (hIp : 0 < Ip) :
    exp (0 / ts) * (xs - Ip * ts / Cs * (1 - exp ((-0) / ts))) = xs := by
  norm_num

/-- With the threshold current Icr = (Cs·xs/ts)/(1 − exp(−Tp/ts)), the expression for the voltage difference at the end of the pulse equals xs·exp(Tp/ts)·(1 − Ip/Icr). -/
theorem voltage_difference_at_pulse_end_in_terms_of_threshold (Tp ts xs Cs Ip Icr : ℝ) (hTp : 0 < Tp) (hts : 0 < ts) (hxs : 0 < xs) (hCs : 0 < Cs)
    (hIp : 0 < Ip) (hne : 1 - exp ((-Tp) / ts) ≠ 0) (hne1 : Icr ≠ 0)
    (eIcr : Icr = Cs * xs / ts / (1 - exp ((-Tp) / ts))) :
    exp (Tp / ts) * (xs - Ip * ts / Cs * (1 - exp ((-Tp) / ts))) = xs * exp (Tp / ts) * (1 - Ip / Icr) := by
  subst eIcr
  field_simp

/-- Multiplying Tp by kT, Cs and dd by kC, gs by kC/kT and xs by kI·kT/kC multiplies the threshold Ifull = gs·xs/(1 − exp(−Tp·gs/(Cs + dd))) by kI. -/
theorem threshold_scales_by_current_factor_under_calibration_rescaling (Tp xs Cs kI kT kC gs dd Ifull : ℝ) (hTp : 0 < Tp) (hxs : 0 < xs) (hCs : 0 < Cs)
    (hkI : 0 < kI) (hkT : 0 < kT) (hkC : 0 < kC) (hgs : 0 < gs) (hdd : 0 < dd)
    (hne : 1 - exp ((-Tp) * gs / (Cs + dd)) ≠ 0)
    (hne1 : 1 - exp ((-(kT * Tp)) * (kC * gs / kT) / (kC * Cs + kC * dd)) ≠ 0)
    (eIfull : Ifull = gs * xs / (1 - exp ((-Tp) * gs / (Cs + dd)))) :
    kC * gs / kT * (kI * kT * xs / kC) / (1 - exp ((-(kT * Tp)) * (kC * gs / kT) / (kC * Cs + kC * dd))) = kI * Ifull := by
  subst eIfull
  field_simp

end FlipThresholdOfAnSramCell
